import Mathlib

/-!
# Circular dichroism of a p_z orbital: asymmetry in terms of channel ratio and wave number

Light along +x with polarizations (e_y ± i e_z)/√2 ejects an electron from a p_z orbital in a central potential, in the dipole approximation (length form). The asymmetry is (I₊ − I₋)/(I₊ + I₋), with I± the two intensities. For the unit emission direction n, p = 3n_z² − 1 and q = 3n_y n_z; d is the phase of the d channel minus that of the s channel. With R_s and R_d the radial integrals of these channels, x = R_s/R_d.

A model with radial orbital r·exp(−ζr) and free radial waves of wave number k gives R_d/R_s = 2y/(1 − y), where y = (k/ζ)²; d stays independent. Further, g = 1/y = (ζ/k)². Ax, Ay and Ag are the asymmetry written with x, y and g, and Ninf is the denominator of Ag at g = 0.
-/

open Real

namespace CircularDichroismOfAPZ

/-- Putting R_d/R_s = 1/x into the asymmetry formula gives Ax, its form in the inverse channel ratio x = R_s/R_d. -/
theorem asymmetry_in_terms_of_s_to_d_ratio (p q d x Ax : ℝ) (hp : 0 < p) (hq : 0 < q) (hd : 0 < d) (hx : 0 < x)
    (hne : x ^ 2 - 2 * x * p * cos d + p ^ 2 + q ^ 2 ≠ 0)
    (hne1 : 1 - 2 * (1 / x) * p * cos d + (1 / x) ^ 2 * (p ^ 2 + q ^ 2) ≠ 0)
    (eAx : Ax = (-2) * x * q * sin d / (x ^ 2 - 2 * x * p * cos d + p ^ 2 + q ^ 2)) :
    (-2) * (1 / x) * q * sin d / (1 - 2 * (1 / x) * p * cos d + (1 / x) ^ 2 * (p ^ 2 + q ^ 2)) = Ax := by
  subst eAx
  field_simp
  ring

/-- Putting the model's channel ratio R_d/R_s = 2y/(1 − y) into the asymmetry formula gives Ay, its form in the squared reduced wave number y, for y ≠ 1. -/
theorem asymmetry_in_terms_of_squared_wave_number (p q d y Ay : ℝ) (hp : 0 < p) (hq : 0 < q) (hd : 0 < d) (hy : 0 < y)
    (hne : (1 - y) ^ 2 - 4 * y * (1 - y) * p * cos d + 4 * y ^ 2 * (p ^ 2 + q ^ 2) ≠ 0)
    (hne1 : 1 - 2 * (2 * y / (1 - y)) * p * cos d + (2 * y / (1 - y)) ^ 2 * (p ^ 2 + q ^ 2) ≠ 0)
    (hne2 : 1 - y ≠ 0)
    (eAy : Ay = (-4) * y * (1 - y) * q * sin d / ((1 - y) ^ 2 - 4 * y * (1 - y) * p * cos d + 4 * y ^ 2 * (p ^ 2 + q ^ 2))) :
    (-2) * (2 * y / (1 - y)) * q * sin d / (1 - 2 * (2 * y / (1 - y)) * p * cos d + (2 * y / (1 - y)) ^ 2 * (p ^ 2 + q ^ 2)) = Ay := by
  subst eAy
  field_simp
  ring

/-- Replacing y by 1/g in the model's asymmetry gives Ag, its form in the inverse squared reduced wave number g. -/
theorem asymmetry_in_terms_of_inverse_squared_wave_number (p q d g Ag : ℝ) (hp : 0 < p) (hq : 0 < q) (hd : 0 < d) (hg : 0 < g)
    (hne : (g - 1) ^ 2 - 4 * (g - 1) * p * cos d + 4 * (p ^ 2 + q ^ 2) ≠ 0)
    (hne1 : (1 - 1 / g) ^ 2 - 4 * (1 / g) * (1 - 1 / g) * p * cos d + 4 * (1 / g) ^ 2 * (p ^ 2 + q ^ 2) ≠ 0)
    (eAg : Ag = (-4) * (g - 1) * q * sin d / ((g - 1) ^ 2 - 4 * (g - 1) * p * cos d + 4 * (p ^ 2 + q ^ 2))) :
    (-4) * (1 / g) * (1 - 1 / g) * q * sin d / ((1 - 1 / g) ^ 2 - 4 * (1 / g) * (1 - 1 / g) * p * cos d + 4 * (1 / g) ^ 2 * (p ^ 2 + q ^ 2)) = Ag := by
  subst eAg
  field_simp

/-- At g = 0, the expression for the model's asymmetry in terms of g equals 4 q sin d / Ninf. -/
theorem asymmetry_at_zero_inverse_squared_wave_number (p q d Ninf : ℝ) (hp : 0 < p) (hq : 0 < q) (hd : 0 < d)
    (hne : (0 - 1) ^ 2 - 4 * (0 - 1) * p * cos d + 4 * (p ^ 2 + q ^ 2) ≠ 0) (hne1 : Ninf ≠ 0)
    (eNinf : Ninf = 1 + 4 * p * cos d + 4 * (p ^ 2 + q ^ 2)) :
    (-4) * (0 - 1) * q * sin d / ((0 - 1) ^ 2 - 4 * (0 - 1) * p * cos d + 4 * (p ^ 2 + q ^ 2)) = 4 * q * sin d / Ninf := by
  subst eNinf
  ring

end CircularDichroismOfAPZ
